import Mathlib

/-!
# Current curvature and transconductance efficiency in a MOSFET threshold model

A long-channel nMOSFET at small, fixed drain voltage is described by the charge law v = Q + ln Q. Here Q > 0 is the scaled magnitude of the inversion charge per area, and v = (V_g − V_t)/U is the scaled gate voltage, with V_g the gate voltage, V_t a constant threshold parameter and U = nkT/q a constant voltage scale with slope factor n. The drain current is I_d = KQ, with K > 0 independent of V_g.

In this model the scaled curvature of the current is d²Q/dv² = Q/(1 + Q)³. The symbol g stands for the scaled transconductance efficiency, g = d(ln Q)/dv = (U/I_d)·dI_d/dV_g, which lies between 0 and 1. Its rate of fall with scaled gate voltage is −dg/dv = g²(1 − g).
-/

open Real

namespace CurrentCurvatureAndTransconductanceEfficiencyIn

/-- For positive scaled charge Q, the derivative of the scaled current curvature Q/(1 + Q)³ with respect to Q is (1 − 2Q)/(1 + Q)⁴. -/
theorem deriv_current_curvature_wrt_charge (Q : ℝ) (hQ : 0 < Q) :
    deriv (fun Q ↦ Q / (1 + Q) ^ 3) Q = (1 - 2 * Q) / (1 + Q) ^ 4 := by
  have hder : HasDerivAt (fun Q ↦ Q / (1 + Q) ^ 3) _ Q :=
    (hasDerivAt_id' _).fun_div (((hasDerivAt_id' _).const_add 1).fun_pow 3) (by positivity)
  rw [hder.deriv]
  field_simp
  ring

/-- The difference between 4/27 and the efficiency's scaled rate of fall, g²(1 − g), factors as (g − 2/3)²(g + 1/3). -/
theorem efficiency_fall_rate_gap_factorisation (g : ℝ) (hg : 0 < g) :
    4 / 27 - g ^ 2 * (1 - g) = (g - 2 / 3) ^ 2 * (g + 1 / 3) := by
  ring

end CurrentCurvatureAndTransconductanceEfficiencyIn
